import Mathlib

/-!
# Self-trapping barrier of a hole in crystalline HfO₂

A model hole in crystalline HfO₂ has a Gaussian density proportional to exp(−r²/w²), with radius w. The band is isotropic and parabolic with mass m, and the lattice follows the hole adiabatically with linear, local coupling. At local strain st and hole density nn, the lattice and coupling energy per volume is kap·st²/2 − gg·st·nn, where kap is the stiffness and gg the coupling energy.

Counted from the delocalised hole at rest in the undistorted lattice, the energy with the lattice relaxed is a/w² − b/w³. Here a = 3ħ²/(4m) belongs to confinement and b = gg²/(2(2π)^(3/2)·kap) to lattice coupling. The energy is greatest at the barrier radius 3b/(2a), and its value there is the barrier height. The factor lam rescales all radii in a fit of a and b to given energies.
-/

open Real

namespace SelfTrappingBarrierOfAHole

/-- The lattice and coupling energy per volume equals a square that vanishes at the strain gg·nn/kap, minus the strain-independent term gg²·nn²/(2·kap). -/
theorem lattice_energy_complete_square (kap st gg nn : ℝ) (hkap : 0 < kap) (hst : 0 < st) (hgg : 0 < gg) (hnn : 0 < nn) :
    kap * st ^ 2 / 2 - gg * st * nn = kap / 2 * (st - gg * nn / kap) ^ 2 - gg ^ 2 * nn ^ 2 / (2 * kap) := by
  field_simp
  ring

/-- The derivative of the hole's energy with respect to its radius w is (3b − 2aw)/w⁴. -/
theorem deriv_energy_wrt_radius (w a b : ℝ) (hw : 0 < w) (ha : 0 < a) (hb : 0 < b) :
    deriv (fun w ↦ a / w ^ 2 - b / w ^ 3) w = (3 * b - 2 * a * w) / w ^ 4 := by
  have hder : HasDerivAt (fun w ↦ a / w ^ 2 - b / w ^ 3) _ w :=
    ((hasDerivAt_const _ a).fun_div ((hasDerivAt_id' _).fun_pow 2) (by positivity)).fun_sub ((hasDerivAt_const _ b).fun_div ((hasDerivAt_id' _).fun_pow 3) (by positivity))
  rw [hder.deriv]
  field_simp
  ring

/-- At the barrier radius 3b/(2a), the energy of the hole is 4a³/(27b²). -/
theorem energy_at_barrier_radius (a b : ℝ) (ha : 0 < a) (hb : 0 < b) :
    a / (3 * b / (2 * a)) ^ 2 - b / (3 * b / (2 * a)) ^ 3 = 4 * a ^ 3 / (27 * b ^ 2) := by
  field_simp
  ring

/-- The derivative of the barrier height 4a³/(27b²) with respect to the lattice-coupling coefficient b is minus the inverse cube of the barrier radius. -/
theorem deriv_barrier_height_wrt_lattice_coefficient (a b : ℝ) (ha : 0 < a) (hb : 0 < b) :
    deriv (fun b ↦ 4 * a ^ 3 / (27 * b ^ 2)) b = (-1) / (3 * b / (2 * a)) ^ 3 := by
  have hder : HasDerivAt (fun b ↦ 4 * a ^ 3 / (27 * b ^ 2)) _ b :=
    (hasDerivAt_const _ (4 * a ^ 3)).fun_div (((hasDerivAt_id' _).fun_pow 2).const_mul 27) (by positivity)
  rw [hder.deriv]
  field_simp
  ring

/-- The barrier height 4a³/(27b²) is unchanged when a is multiplied by lam² and b by lam³. -/
theorem barrier_height_invariant_under_radius_scaling (a b lam : ℝ) (ha : 0 < a) (hb : 0 < b) (hlam : 0 < lam) :
    4 * (lam ^ 2 * a) ^ 3 / (27 * (lam ^ 3 * b) ^ 2) = 4 * a ^ 3 / (27 * b ^ 2) := by
  field_simp

end SelfTrappingBarrierOfAHole
